import Mathlib

/-!
# Coherent misfit energy of an axial Ge/Si nanowire

A Ge segment of height h sits coherently on a long Si wire of the same radius r, with axis [001] and free sidewalls and top. Elasticity is linear, and each cross-section strains equally in both lateral directions. For a laterally stretched cross-section, st is the lateral strain, and k11 and k12 are the elastic constants C11 and C12.

The misfit is ff = a_Ge/a_Si − 1. At the interface, xx is the lateral compression of Ge and ff − xx the lateral extension of Si. With M = C11 + C12 − 2·C12²/C11, p1 and p2 are √(M·C44) for Ge and Si. The factor tt is tanh(h/ℓ), where ℓ = (r/2)·√(C44/M) is the strain decay length in Ge. In units of πr³/2, the elastic energies are p1·tt·xx² in Ge and p2·(ff − xx)² in Si.
-/

open Real

namespace CoherentMisfitEnergyOfAnAxial

/-- At the axial strain −2·k12·st/k11, the elastic energy density without shear equals (k11 + k12 − 2·k12²/k11)·st². -/
theorem shear_free_energy_density_at_relaxed_axial_strain (k11 k12 st : ℝ) (hk11 : 0 < k11) (hk12 : 0 < k12) (hst : 0 < st) :
    (k11 + k12) * st ^ 2 + 2 * k12 * st * ((-2) * k12 * st / k11) + k11 * ((-2) * k12 * st / k11) ^ 2 / 2 = (k11 + k12 - 2 * k12 ^ 2 / k11) * st ^ 2 := by
  field_simp
  ring

/-- At the Ge compression ff·p2/(p1·tt + p2), the derivatives of the Ge and Si energies with respect to this compression are equal and opposite. -/
theorem ge_and_si_energy_derivatives_opposite_at_misfit_split (ff p1 p2 tt : ℝ) (hff : 0 < ff) (hp1 : 0 < p1) (hp2 : 0 < p2) (htt : 0 < tt) :
    deriv (fun xx ↦ p1 * tt * xx ^ 2) (ff * p2 / (p1 * tt + p2)) = -deriv (fun xx ↦ p2 * (ff - xx) ^ 2) (ff * p2 / (p1 * tt + p2)) := by
  have hder1 : HasDerivAt (fun xx ↦ p1 * tt * xx ^ 2) _ (ff * p2 / (p1 * tt + p2)) :=
    ((hasDerivAt_id' _).fun_pow 2).const_mul (p1 * tt)
  have hder2 : HasDerivAt (fun xx ↦ p2 * (ff - xx) ^ 2) _ (ff * p2 / (p1 * tt + p2)) :=
    (((hasDerivAt_id' _).const_sub ff).fun_pow 2).const_mul p2
  rw [hder1.deriv, hder2.deriv]
  field_simp
  ring

/-- At the Ge compression ff·p2/(p1·tt + p2), the Ge and Si energies add up to ff²·p1·p2·tt/(p1·tt + p2), in units of πr³/2. -/
theorem coherent_energy_at_misfit_split (ff p1 p2 tt : ℝ) (hff : 0 < ff) (hp1 : 0 < p1) (hp2 : 0 < p2) (htt : 0 < tt) :
    p1 * tt * (ff * p2 / (p1 * tt + p2)) ^ 2 + p2 * (ff - ff * p2 / (p1 * tt + p2)) ^ 2 = ff ^ 2 * p1 * p2 * tt / (p1 * tt + p2) := by
  field_simp
  ring

end CoherentMisfitEnergyOfAnAxial
